import Mathlib

/-!
# Shift of the upper turnover point of a thickness-shear plate with cut angle

A crystal plate vibrates in thickness shear. Its cut angle lies close to that of a cut whose temperature coefficient of frequency is zero at the inflection temperature. With x the temperature minus the inflection temperature, the fractional frequency deviation from the value at x = 0 is taken to be −gs·ph·x + ks·x³. Here ph is the cut angle minus the angle of the zero-coefficient cut, in arcminutes, and −gs·ph is the temperature coefficient of frequency at x = 0, so gs is the size of its slope per arcminute. The cubic coefficient is ks. Both gs and ks are positive and held fixed as the angle varies. For positive ph the frequency has a minimum above the inflection temperature, the upper turnover point, and xup = √(gs·ph/(3·ks)) is its distance from the inflection temperature in kelvins.
-/

open Real

namespace ShiftOfTheUpperTurnoverPoint

/-- For a positive angular offset, the distance of the upper turnover point from the inflection temperature changes with the cut angle at a rate equal to this distance divided by twice the offset. -/
theorem deriv_turnover_distance_eq_distance_div_two_offset (gs ph ks xup : ℝ) (hgs : 0 < gs) (hph : 0 < ph) (hks : 0 < ks)
    (exup : xup = √(gs * ph / (3 * ks))) :
    deriv (fun ph ↦ √(gs * ph / (3 * ks))) ph = xup / (2 * ph) := by
  subst exup
  have hder : HasDerivAt (fun ph ↦ √(gs * ph / (3 * ks))) _ ph :=
    (((hasDerivAt_id' _).const_mul gs).div_const (3 * ks)).sqrt (by positivity)
  rw [hder.deriv]
  grind

/-- For a positive angular offset, the distance of the upper turnover point from the inflection temperature changes with the cut angle at a rate equal to gs divided by six times the product of the cubic coefficient and this distance. -/
theorem deriv_turnover_distance_eq_slope_div_six_cubic_mul_distance (gs ph ks xup : ℝ) (hgs : 0 < gs) (hph : 0 < ph) (hks : 0 < ks)
    (exup : xup = √(gs * ph / (3 * ks))) :
    deriv (fun ph ↦ √(gs * ph / (3 * ks))) ph = gs / (6 * ks * xup) := by
  subst exup
  have hder : HasDerivAt (fun ph ↦ √(gs * ph / (3 * ks))) _ ph :=
    (((hasDerivAt_id' _).const_mul gs).div_const (3 * ks)).sqrt (by positivity)
  rw [hder.deriv]
  ring

end ShiftOfTheUpperTurnoverPoint
